import Mathlib

/-!
# Duffing resonator at the critical detuning

A vibration mode with modal mass ms, angular frequency ws, quality factor qs and restoring force −ms·ws²·x − ks·x³ is driven harmonically near resonance. The steady amplitude equation is taken to leading order in 1/qs, with the third harmonic dropped.

uu is the squared displacement amplitude, and y = 3·ks·qs·uu/(4·ms·ws²) is its scaled form. kap = 3·ks/(8·ms·ws) is the shift of the angular resonance frequency per squared amplitude. uc is the squared amplitude at Duffing onset, where the response curve first has a vertical tangent. The drive is detuned above ws by √3 half linewidths, that is by √3·ws/(2·qs) in angular frequency. For a drive force of amplitude F, the scaled squared drive is 3·ks·qs³·F²/(4·ms³·ws⁶).
-/

open Real

namespace DuffingResonatorAtTheCriticalDetuning

/-- At a detuning of √3 half linewidths, the scaled squared drive, written as y((√3 − y)² + 1), equals the cube of y − 2/√3 plus the constant 8/(3√3). -/
theorem scaled_squared_drive_at_critical_detuning (y : ℝ) (hy : 0 < y) :
    y * ((√3 - y) ^ 2 + 1) = (y - 2 / √3) ^ 3 + 8 / (3 * √3) := by
  grind

/-- At a detuning of √3·ws/(2·qs), the amplitude equation's expression for F²/(4·ms²·ws²) equals kap² times the sum of (uu − uc)³ and uc³. -/
theorem squared_drive_at_critical_detuning_in_physical_units (uu ms ws ks qs kap uc : ℝ) (huu : 0 < uu) (hms : 0 < ms) (hws : 0 < ws) (hks : 0 < ks)
    (hqs : 0 < qs) (ekap : kap = 3 * ks / (8 * ms * ws))
    (euc : uc = 8 * ms * ws ^ 2 / (3 * √3 * ks * qs)) :
    uu * ((√3 * ws / (2 * qs) - kap * uu) ^ 2 + (ws / (2 * qs)) ^ 2) = kap ^ 2 * (uu - uc) ^ 3 + kap ^ 2 * uc ^ 3 := by
  subst euc ekap
  grind

end DuffingResonatorAtTheCriticalDetuning
